import Mathlib

/-!
# Ionised-impurity scattering in a nonparabolic Kane band

A conduction electron in a semiconductor scatters elastically off a screened ion, to first order in the ion's potential. The band comes from one s and three p orbitals without spin-orbit coupling, and the potential acts equally on both parts of the wave.

w is the electron's energy above the conduction-band edge, G the band gap, and P the coefficient of the wavevector in the s–p coupling. kw is the wavenumber at energy w, and th is the scattering angle. b = 4k²/q², where k is the electron's wavenumber and q the inverse screening length.

With x = (1 − cos th)/2 and β = 2w/(2w + G), the overlap of the initial and final band states is 1 − βx. The momentum relaxation rate contains the integral L = ∫₀¹ x(1 − βx)²/(x + 1/b)² dx.
-/

open Real

namespace IonisedImpurityScatteringInANonparabolic

/-- The angular factor in the source of the scattered s wave, w + G + P²·kw²·cos th/(w + G), equals 2w + G times the overlap 1 − βx. -/
theorem scattered_s_wave_factor_eq_overlap_form (w G P th kw : ℝ) (hw : 0 < w) (hG : 0 < G) (hP : 0 < P) (ekw : kw = √(w * (w + G)) / P) :
    w + G + P ^ 2 * kw ^ 2 * cos th / (w + G) = (2 * w + G) * (1 - 2 * w / (2 * w + G) * (1 - cos th) / 2) := by
  subst ekw
  field_simp
  rw [Real.sq_sqrt (by positivity)]
  ring

/-- With β set to zero, the closed-form expression for L reduces to the Brooks–Herring form log(1 + b) − b/(1 + b). -/
theorem closed_form_at_zero_beta_eq_brooks_herring (b : ℝ) (hb : 0 < b) :
    (1 + 0 / b) * (1 + 3 * 0 / b) * log (1 + b) - (1 + 0 / b) ^ 2 * b / (1 + b) - 2 * 0 * (1 + 0 / b) + 0 ^ 2 / 2 = log (1 + b) - b / (1 + b) := by
  ring

end IonisedImpurityScatteringInANonparabolic
